import Mathlib

/-!
# Threshold shift and weight sensitivities of a floating-gate synapse

A model floating-gate cell is programmed by identical hot-electron pulses. Its threshold shift V_T starts at zero and is assumed to obey dV_T/dmm = rr·exp(−V_T/vc). Here mm is the pulse count, treated as continuous, rr the initial shift per pulse, and vc the voltage scale V_c of the injection current. The theorems take the solution V_T = vc·log(1 + x) as given, with x = rr·mm/vc and log the natural logarithm.

The weight w is the subthreshold read current divided by that of an identical uncharged cell at the same bias and temperature: w = exp(−V_T/tt). The symbol tt is the voltage nkT/q, with n a constant slope factor, k Boltzmann's constant, T the read temperature and q the elementary charge. Thus log w = −p·log(1 + x), with p = vc/tt. The variables vc, rr, mm and tt are positive.
-/

open Real

namespace ThresholdShiftAndWeightSensitivitiesOf

/-- The threshold shift vc·log(1 + rr·mm/vc) is zero at pulse count mm = 0. -/
theorem threshold_shift_zero_before_pulses (vc rr : ℝ) (hvc : 0 < vc) (hrr : 0 < rr) :
    vc * log (1 + rr * 0 / vc) = 0 := by
  norm_num

/-- The derivative of the threshold shift with respect to the pulse count is rr/(1 + x), where x = rr·mm/vc. -/
theorem threshold_shift_rate_per_pulse (vc rr mm : ℝ) (hvc : 0 < vc) (hrr : 0 < rr) (hmm : 0 < mm) :
    deriv (fun mm ↦ vc * log (1 + rr * mm / vc)) mm = rr / (1 + rr * mm / vc) := by
  have hder : HasDerivAt (fun mm ↦ vc * log (1 + rr * mm / vc)) _ mm :=
    (((((hasDerivAt_id' _).const_mul rr).div_const vc).const_add 1).log (by positivity)).const_mul vc
  rw [hder.deriv]
  field_simp

/-- At fixed vc, mm and tt, the logarithmic sensitivity of the weight to the initial shift per pulse is rr·∂(log w)/∂rr = −p·x/(1 + x). -/
theorem log_weight_sensitivity_to_initial_rate (vc rr mm tt : ℝ) (hvc : 0 < vc) (hrr : 0 < rr) (hmm : 0 < mm) (htt : 0 < tt) :
    rr * deriv (fun rr ↦ (-(vc / tt)) * log (1 + rr * mm / vc)) rr = (-(vc / tt)) * (rr * mm / vc) / (1 + rr * mm / vc) := by
  have hder : HasDerivAt (fun rr ↦ (-(vc / tt)) * log (1 + rr * mm / vc)) _ rr :=
    (((((hasDerivAt_id' _).mul_const mm).div_const vc).const_add 1).log (by positivity)).const_mul (-(vc / tt))
  rw [hder.deriv]
  ring

/-- At fixed rr, mm and tt, the logarithmic sensitivity of the weight to the voltage scale of the injection current is vc·∂(log w)/∂vc = −p·[log(1 + x) − x/(1 + x)]. -/
theorem log_weight_sensitivity_to_injection_voltage_scale (vc rr mm tt : ℝ) (hvc : 0 < vc) (hrr : 0 < rr) (hmm : 0 < mm) (htt : 0 < tt) :
    vc * deriv (fun vc ↦ (-(vc / tt)) * log (1 + rr * mm / vc)) vc = (-(vc / tt)) * (log (1 + rr * mm / vc) - rr * mm / vc / (1 + rr * mm / vc)) := by
  have hder : HasDerivAt (fun vc ↦ (-(vc / tt)) * log (1 + rr * mm / vc)) _ vc :=
    ((hasDerivAt_id' _).div_const tt).fun_neg.fun_mul ((((hasDerivAt_const _ (rr * mm)).fun_div (hasDerivAt_id' _) (by positivity)).const_add 1).log (by positivity))
  rw [hder.deriv]
  field_simp
  ring

/-- At fixed vc, rr and mm, the logarithmic sensitivity of the weight to tt = nkT/q, which is proportional to the read temperature, is tt·∂(log w)/∂tt = p·log(1 + x). -/
theorem log_weight_sensitivity_to_read_temperature (vc rr mm tt : ℝ) (hvc : 0 < vc) (hrr : 0 < rr) (hmm : 0 < mm) (htt : 0 < tt) :
    tt * deriv (fun tt ↦ (-(vc / tt)) * log (1 + rr * mm / vc)) tt = vc / tt * log (1 + rr * mm / vc) := by
  have hder : HasDerivAt (fun tt ↦ (-(vc / tt)) * log (1 + rr * mm / vc)) _ tt :=
    ((hasDerivAt_const _ vc).fun_div (hasDerivAt_id' _) (by positivity)).fun_neg.mul_const (log (1 + rr * mm / vc))
  rw [hder.deriv]
  field_simp
  ring

end ThresholdShiftAndWeightSensitivitiesOf
